import Mathlib

/-!
# Reaction probability of HfL₄ on hydroxylated silica through a Lewis adduct

HfL₄, with L = N(CH₃)₂, is trapped on hydroxylated silica at zero coverage with temperature-independent probability s. The thermally equilibrated adduct either desorbs (d) or irreversibly transfers a proton (r), with first-order Arrhenius rate constants having constant prefactors A_d, A_r and barriers E_d, E_r. The reaction probability is then S = s/(1 + r·exp(−En/th)), where th is the surface temperature, r = A_d/A_r and En = (E_d − E_r)/k_B.

At three temperatures T₁, T₂, T₃ with equally spaced reciprocals, the values yᵢ = 1/S(Tᵢ) are y₁ = av + cv/qv, y₂ = av + cv and y₃ = av + cv·qv. Here av = 1/s, cv = av·r·exp(−En/T₂) and qv = exp(En·(1/T₁ − 1/T₂)). Their differences are D₁ = y₂ − y₁ and D₂ = y₃ − y₂. All variables in the theorems are positive.
-/

open Real

namespace ReactionProbabilityOfHflOnHydroxylated

/-- The derivative of ln S with respect to the temperature th is −(En/th²)·(1 − S/s), where S/s = 1/(1 + r·exp(−En/th)). -/
theorem log_reaction_probability_temperature_derivative (s r En th : ℝ) (hs : 0 < s) (hr : 0 < r) (hEn : 0 < En) (hth : 0 < th) :
    deriv (fun th ↦ log (s / (1 + r * exp ((-En) / th)))) th = (-(En / th ^ 2)) * (1 - 1 / (1 + r * exp ((-En) / th))) := by
  have hder : HasDerivAt (fun th ↦ log (s / (1 + r * exp ((-En) / th)))) _ th :=
    ((hasDerivAt_const _ s).fun_div ((((hasDerivAt_const _ (-En)).fun_div (hasDerivAt_id' _) (by positivity)).exp.const_mul r).const_add 1) (by positivity)).log (by positivity)
  rw [hder.deriv]
  field_simp
  ring

/-- The ratio D₂/D₁ of successive differences of the reciprocal reaction probabilities equals qv, provided D₁ ≠ 0. -/
theorem ratio_of_reciprocal_probability_differences (av cv qv : ℝ) (hav : 0 < av) (hcv : 0 < cv) (hqv : 0 < qv)
    (hne : av + cv - (av + cv / qv) ≠ 0) :
    (av + cv * qv - (av + cv)) / (av + cv - (av + cv / qv)) = qv := by
  grind

/-- For the differences D₁ = cv·(1 − 1/qv) and D₂ = cv·(qv − 1) of the reciprocal reaction probabilities, D₁D₂/(D₂ − D₁) equals the amplitude cv, provided D₂ ≠ D₁. -/
theorem amplitude_from_reciprocal_probability_differences (cv qv : ℝ) (hcv : 0 < cv) (hqv : 0 < qv) (hne : cv * (qv - 1) - cv * (1 - 1 / qv) ≠ 0) :
    cv * (1 - 1 / qv) * (cv * (qv - 1)) / (cv * (qv - 1) - cv * (1 - 1 / qv)) = cv := by
  grind

end ReactionProbabilityOfHflOnHydroxylated
